import Mathlib

/-!
# Potassium leakage from a mixed bed and the effect of inverting the selectivity coefficient

Water leaves a mixed bed in equilibrium with its cation resin, which holds potassium on a fraction x of its sites (0 < x < 1) and hydrogen ions on the rest. Hydroxide is the water's only anion, concentrations stand for activities, and w is the ion product of water. In the water, ct is the K⁺ concentration (the leakage), ht is the H⁺ concentration, and st is their ratio ct/ht.

The constant selectivity coefficient k for potassium over hydrogen belongs to the exchange RH + K⁺ ⇌ RK + H⁺, with R a resin site. Its mass-action law is k = x·ht/((1 − x)·ct). Charge balance reads ct + ht = w/ht, where w/ht is the hydroxide concentration. The symbol sw denotes the wrong K⁺/H⁺ ratio k·x/(1 − x), obtained by applying the coefficient in the inverted direction.
-/

open Real

namespace PotassiumLeakageFromAMixedBed

/-- With st = x/(k(1 − x)), the concentrations ct = st·√(w/(1 + st)) and ht = √(w/(1 + st)) satisfy the mass-action law x·ht/((1 − x)·ct) = k. -/
theorem solution_satisfies_mass_action (k w x st ct ht : ℝ) (hk : 0 < k) (hw : 0 < w) (hx : 0 < x) (hne : k * (1 - x) ≠ 0)
    (hne1 : 1 + st ≠ 0) (hne2 : (1 - x) * ct ≠ 0) (est : st = x / (k * (1 - x)))
    (ect : ct = st * √(w / (1 + st))) (eht : ht = √(w / (1 + st))) :
    x * ht / ((1 - x) * ct) = k := by
  subst eht ect est
  grind

/-- With st = x/(k(1 − x)), the concentrations ct = st·√(w/(1 + st)) and ht = √(w/(1 + st)) satisfy charge balance: their sum equals the hydroxide concentration w/ht. -/
theorem solution_satisfies_charge_balance (k w x st ct ht : ℝ) (hk : 0 < k) (hw : 0 < w) (hx : 0 < x) (hne : k * (1 - x) ≠ 0)
    (hne1 : 1 + st ≠ 0) (hne2 : ht ≠ 0) (est : st = x / (k * (1 - x)))
    (ect : ct = st * √(w / (1 + st))) (eht : ht = √(w / (1 + st))) :
    ct + ht = w / ht := by
  subst eht ect est
  grind

/-- At selectivity k = 1, the leakage formula gives the same potassium concentration with the wrong ratio k·x/(1 − x) as with the correct ratio x/(k(1 − x)). -/
theorem wrong_and_correct_leakage_agree_at_unit_selectivity (w x : ℝ) (hw : 0 < w) (hx : 0 < x) (hne : 1 - x ≠ 0) (hne1 : 1 + 1 * x / (1 - x) ≠ 0)
    (hne2 : 1 * (1 - x) ≠ 0) (hne3 : 1 + x / (1 * (1 - x)) ≠ 0) :
    1 * x / (1 - x) * √(w / (1 + 1 * x / (1 - x))) = x / (1 * (1 - x)) * √(w / (1 + x / (1 * (1 - x)))) := by
  ring

/-- The wrong K⁺/H⁺ ratio sw = k·x/(1 − x) is k² times the correct ratio st = x/(k(1 − x)). -/
theorem wrong_ratio_eq_selectivity_sq_mul_correct_ratio (k x st sw : ℝ) (hk : 0 < k) (hx : 0 < x) (hne : k * (1 - x) ≠ 0) (hne1 : 1 - x ≠ 0)
    (est : st = x / (k * (1 - x))) (esw : sw = k * x / (1 - x)) :
    sw = k ^ 2 * st := by
  subst esw est
  field_simp

end PotassiumLeakageFromAMixedBed
